import Mathlib

/-!
# Thickness and permittivity of an ultrathin film in ellipsometry

Light arrives from air at angle φ to the normal on a thin uniform film on a thick substrate. All media are isotropic, nonmagnetic and lossless, and the interfaces are flat and abrupt. The relative permittivities are ef for the film and es for the substrate, and s2 = sin²φ.

To first order in thickness, the film shifts the ellipsometric angle Δ in proportion to thickness times the film factor ffilm = (ef − 1)(es − ef)/ef. Its derivative with respect to ef at fixed es is fprime.

The second-order change of ln(r_p/r_s), the logarithm of the ratio of the p and s reflection coefficients, involves Nb = es − (es + 1)s2, Pf = 1 − s2(1 + 1/ef) and Qf = es − s2(1 + es/ef). Mpol is the quadratic polynomial in ef given by [es(es + 1) − s2(es² + es + 1)]ef² − es[2es − (es + 1)s2]ef + es²s2.
-/

open Real

namespace ThicknessAndPermittivityOfAnUltrathin

/-- The film permittivities ef and es/ef give the same film factor ffilm. -/
theorem film_factor_eq_at_es_div_ef (ef es ffilm : ℝ) (hef : 0 < ef) (hes : 0 < es)
    (effilm : ffilm = (ef - 1) * (es - ef) / ef) :
    (es / ef - 1) * (es - es / ef) / (es / ef) = ffilm := by
  subst effilm
  field_simp

/-- The derivative of the film factor with respect to the film permittivity, at fixed substrate permittivity, is (es − ef²)/ef². -/
theorem deriv_film_factor_wrt_film_permittivity (ef es fprime : ℝ) (hef : 0 < ef) (hes : 0 < es)
    (efprime : fprime = (es - ef ^ 2) / ef ^ 2) :
    deriv (fun ef ↦ (ef - 1) * (es - ef) / ef) ef = fprime := by
  subst efprime
  have hder : HasDerivAt (fun ef ↦ (ef - 1) * (es - ef) / ef) _ ef :=
    (((hasDerivAt_id' _).sub_const 1).fun_mul ((hasDerivAt_id' _).const_sub es)).fun_div (hasDerivAt_id' _) (by positivity)
  rw [hder.deriv]
  ring

/-- The combination es·Pf·Qf − Nb² from the second-order film signal equals s2·Mpol/ef². -/
theorem second_order_combination_eq_polynomial_form (ef es s2 Mpol Nb Pf Qf : ℝ) (hef : 0 < ef) (hes : 0 < es) (hs2 : 0 < s2)
    (eMpol : Mpol = (es * (es + 1) - s2 * (es ^ 2 + es + 1)) * ef ^ 2 - es * (2 * es - (es + 1) * s2) * ef + es ^ 2 * s2)
    (eNb : Nb = es - (es + 1) * s2) (ePf : Pf = 1 - s2 * (1 + 1 / ef))
    (eQf : Qf = es - s2 * (1 + es / ef)) :
    es * Pf * Qf - Nb ^ 2 = s2 * Mpol / ef ^ 2 := by
  subst eQf ePf eNb eMpol
  field_simp
  ring

end ThicknessAndPermittivityOfAnUltrathin
